import Mathlib

/-!
# Moiré phase, lattice spacing and phase stepping in a triple-Laue X-ray interferometer

In a triple-Laue X-ray interferometer, splitter and mirror have lattice spacing ds and diffraction vector along x. The analyser has spacing ds + dd = ds(1 + et), is rotated by the angle ep from x towards y, and is translated by s along x. Each ray is assumed to see the analyser as rigidly shifted, so the fringe phase at the point (x, y) is a constant plus the difference of the two lattice phases. Counting ns X-ray fringes over ms optical fringes of a single-pass Michelson interferometer with laser wavelength ls gives the analyser spacing ms·ls/(2·ns); e1, e2, e3 are the independent standard deviations of ms, ns, ls. After k quarter-fringe steps, the expected photon count at a spot is nb(1 + vv·cos(th + kπ/2)), with mean count nb, visibility vv and initial phase th. All variables are taken positive.
-/

open Real

namespace MoirPhaseLatticeSpacingAndPhase

/-- The lattice phase of splitter and mirror minus that of the strained, rotated and translated analyser equals 2π/(ds(1 + et)) times (1 + et − cos ep)·x − y·sin ep + s·cos ep. -/
theorem lattice_phase_difference (x y s ds et ep : ℝ) (hx : 0 < x) (hy : 0 < y) (hs : 0 < s) (hds : 0 < ds) (het : 0 < et)
    (hep : 0 < ep) :
    2 * π * x / ds - 2 * π / (ds * (1 + et)) * (cos ep * (x - s) + sin ep * y) = 2 * π / (ds * (1 + et)) * ((1 + et - cos ep) * x - y * sin ep + s * cos ep) := by
  field_simp
  ring

/-- For a pure mismatch dd > 0, the moiré period, the reciprocal of 1/ds − 1/(ds + dd), equals the product of the two spacings divided by dd. -/
theorem moire_period_of_pure_mismatch (ds dd : ℝ) (hds : 0 < ds) (hdd : 0 < dd) (hne : 1 / ds - 1 / (ds + dd) ≠ 0) :
    1 / (1 / ds - 1 / (ds + dd)) = ds * (ds + dd) / dd := by
  grind

/-- The first-order Taylor polynomial in the rotation angle ep, about zero, of the factor (1 + et − cos ep)·x − y·sin ep + s·cos ep in the moiré phase is s + et·x − ep·y. -/
theorem moire_phase_to_first_order_in_rotation (x y s et ep : ℝ) (hx : 0 < x) (hy : 0 < y) (hs : 0 < s) (het : 0 < et) (hep : 0 < ep) :
    (1 + et - cos 0) * x - y * sin 0 + s * cos 0 + ep * deriv (fun ep ↦ (1 + et - cos ep) * x - y * sin ep + s * cos ep) 0 = s + et * x - ep * y := by
  have hder : HasDerivAt (fun ep ↦ (1 + et - cos ep) * x - y * sin ep + s * cos ep) _ 0 :=
    ((((hasDerivAt_id' _).cos.const_sub (1 + et)).mul_const x).fun_sub ((hasDerivAt_id' _).sin.const_mul y)).fun_add ((hasDerivAt_id' _).cos.const_mul s)
  rw [hder.deriv]
  simp
  ring

/-- The variance of the analyser spacing ms·ls/(2·ns) given by first-order error propagation, divided by the squared spacing, equals the sum of the squared relative errors of the two fringe counts and the laser wavelength. -/
theorem spacing_relative_errors_add_in_quadrature (ms ls ns e1 e2 e3 : ℝ) (hms : 0 < ms) (hls : 0 < ls) (hns : 0 < ns) (he1 : 0 < e1)
    (he2 : 0 < e2) (he3 : 0 < e3) :
    ((deriv (fun ms ↦ ms * ls / (2 * ns)) ms * e1) ^ 2 + (deriv (fun ns ↦ ms * ls / (2 * ns)) ns * e2) ^ 2 + (deriv (fun ls ↦ ms * ls / (2 * ns)) ls * e3) ^ 2) / (ms * ls / (2 * ns)) ^ 2 = (e1 / ms) ^ 2 + (e2 / ns) ^ 2 + (e3 / ls) ^ 2 := by
  have hder1 : HasDerivAt (fun ms ↦ ms * ls / (2 * ns)) _ ms :=
    ((hasDerivAt_id' _).mul_const ls).div_const (2 * ns)
  have hder2 : HasDerivAt (fun ns ↦ ms * ls / (2 * ns)) _ ns :=
    (hasDerivAt_const _ (ms * ls)).fun_div ((hasDerivAt_id' _).const_mul 2) (by positivity)
  have hder3 : HasDerivAt (fun ls ↦ ms * ls / (2 * ns)) _ ls :=
    ((hasDerivAt_id' _).const_mul ms).div_const (2 * ns)
  rw [hder1.deriv, hder2.deriv, hder3.deriv]
  field_simp
  ring

/-- The expected count at the initial analyser position minus the expected count half a fringe later equals 2·nb·vv·cos th. -/
theorem half_fringe_count_difference (nb vv th : ℝ) (hnb : 0 < nb) (hvv : 0 < vv) (hth : 0 < th) :
    nb * (1 + vv * cos th) - nb * (1 + vv * cos (th + π)) = 2 * nb * vv * cos th := by
  simp
  ring

end MoirPhaseLatticeSpacingAndPhase
